# Chemical potentials of an exothermic compound limited only by its elements: the convex hull of the elemental limits

A nitrogen vacancy in GaN costs a different energy in a crystal grown under gallium-rich conditions than in one grown under nitrogen-rich conditions, because the removed atom goes to a reservoir whose chemical potential depends on the growth. Defect energies are often quoted at these two extremes. Could an intermediate condition give a lower value? And what are the extremes for a compound of three or more elements?

The answers below hold for a compound with negative formation enthalpy whose only competitors are its pure elements. The allowed chemical potentials are then exactly the weighted averages of one extreme point per element, and a defect energy linear in the potentials is lowest at one of these points.

## Finitely many elements

The elements are labelled by $i$ in a finite set, the type `ι` with `Fintype ι`. Finiteness makes every sum over elements an ordinary sum. It also ensures that a nonempty list of energies, one per element, has a smallest member, which an infinite list need not have; the last proof relies on this.

```lean
import Mathlib

open Finset

namespace ChemicalPotentialSimplex

noncomputable section

variable {ι : Type*} [Fintype ι]
```

## Equilibrium with the compound, and no precipitated element

Let $n_i$ be the number of atoms of element $i$ per formula unit, $H$ the formation enthalpy per formula unit, and $m_i$ the chemical potential of element $i$ measured from its elemental standard state. Two conditions define the allowed region:

$$m_i\le 0 \text{ for all } i,\qquad \sum_i n_i m_i=H .$$

The first says that no pure element precipitates, the second that the reservoirs are in equilibrium with the compound. Using the enthalpy here neglects entropy; at finite temperature the formation free energy takes its place. In Lean, `m` and `n` are functions `ι → ℝ`, so stoichiometries may be any real numbers until a theorem restricts them.

```lean
/-- The chemical potentials, measured from the elemental standard states, at which the compound
with stoichiometries `n` and formation enthalpy `H` is in equilibrium and no potential exceeds
that of the pure element. -/
def allowedRegion (n : ι → ℝ) (H : ℝ) : Set (ι → ℝ) :=
  {m | (∀ i, m i ≤ 0) ∧ ∑ i, n i * m i = H}
```

Without the sign bounds, a compound of two or more elements would have an unbounded region: one potential could rise indefinitely while another fell. Competing compounds would add further inequalities. These are absent here, and where they matter they can remove some or all of the extreme points described next.

The $k$-th elemental limit $e^{(k)}$ has the whole formation enthalpy on element $k$:

$$e^{(k)}_k=H/n_k,\qquad e^{(k)}_i=0\quad(i\ne k).$$

It is the $k$-poor limit, with every other element at its standard state. For GaN, the gallium limit is therefore the nitrogen-rich condition.

```lean
/-- The `k`-th elemental limit, for `n k ≠ 0`: element `k` has chemical potential `H / n k` and
every other element has chemical potential zero. -/
def elementalLimit [DecidableEq ι] (n : ι → ℝ) (H : ℝ) (k : ι) : ι → ℝ :=
  fun i => if i = k then H / n k else 0
```

The weights that will express $m$ through these limits are the shares of the formation enthalpy, $\lambda_i=n_i m_i/H$.

```lean
/-- The share `n i * m i / H` of the formation enthalpy carried by element `i`, for `H ≠ 0`. -/
def limitFraction (n : ι → ℝ) (H : ℝ) (m : ι → ℝ) : ι → ℝ :=
  fun i => n i * m i / H
```

For a defect that adds $d_i$ atoms of element $i$, with $d_i$ negative for removed atoms, the formation energy is

$$E(m)=E_0-\sum_i d_i m_i .$$

The constant $E_0$ stands for everything that does not vary with $m$: the supercell energy difference, the elemental reference energies and, for a charged defect, the electron term at a fixed Fermi level.

```lean
/-- The formation energy of a defect that adds `d i` atoms of element `i` (negative for removed
atoms), where `E₀` is its value at zero chemical potentials. -/
def defectEnergy (E₀ : ℝ) (d m : ι → ℝ) : ℝ :=
  E₀ - ∑ i, d i * m i
```

## A negative formation enthalpy

The condition $H<0$ says that forming the compound from its elements releases energy. By hand, it fixes the sign of the weights. For an allowed $m$ and positive $n_i$, we have $n_i m_i\le0$; dividing by the negative $H$ gives $\lambda_i\ge0$. Equilibrium gives

$$\sum_i\lambda_i=\frac1H\sum_i n_i m_i=\frac HH=1 .$$

The Lean proof takes the same two steps: `div_nonneg_of_nonpos` handles the quotient of two nonpositive numbers, and `Finset.sum_div` takes $1/H$ out of the sum.

```lean
variable {n m : ι → ℝ} {H : ℝ}

/-- For positive stoichiometries and negative formation enthalpy, the limit fractions of allowed
chemical potentials are nonnegative and sum to one. -/
theorem limitFraction_weights (hn : ∀ i, 0 < n i) (hH : H < 0) (hm : m ∈ allowedRegion n H) :
    (∀ i, 0 ≤ limitFraction n H m i) ∧ ∑ i, limitFraction n H m i = 1 := by
  constructor
  · intro i
    have h : n i * m i ≤ 0 := by
      nlinarith [mul_nonneg (hn i).le (neg_nonneg.mpr (hm.1 i))]
    exact div_nonneg_of_nonpos h hH.le
  · simp only [limitFraction]
    rw [← Finset.sum_div, hm.2, div_self hH.ne]
```

The hull of the limits lies in the region if the region is convex and contains every limit. Convexity needs no condition on $H$ or $n$. If $x$ and $y$ are allowed, $a,b\ge0$ and $a+b=1$, then $ax_i+by_i\le0$, and

$$\sum_i n_i(ax_i+by_i)=a\sum_i n_i x_i+b\sum_i n_i y_i=(a+b)H=H .$$

The two bullets of the proof are these two checks.

```lean
/-- The allowed region is convex: mixing two allowed sets of chemical potentials gives an
allowed set. -/
theorem convex_allowedRegion (n : ι → ℝ) (H : ℝ) : Convex ℝ (allowedRegion n H) := by
  intro x hx y hy a b ha hb hab
  refine ⟨fun i => ?_, ?_⟩
  · change a * x i + b * y i ≤ 0
    nlinarith [mul_nonneg ha (neg_nonneg.mpr (hx.1 i)),
      mul_nonneg hb (neg_nonneg.mpr (hy.1 i))]
  · change ∑ i, n i * (a * x i + b * y i) = H
    have h : ∑ i, n i * (a * x i + b * y i)
        = a * ∑ i, n i * x i + b * ∑ i, n i * y i := by
      rw [Finset.mul_sum, Finset.mul_sum, ← Finset.sum_add_distrib]
      exact Finset.sum_congr rfl fun i _ => by ring
    rw [h, hx.2, hy.2, ← add_mul, hab, one_mul]
```

The sign of $H$ enters again when the limits themselves are tested. The coordinates of $e^{(k)}$ are zero or $H/n_k<0$, and only one term of the equilibrium sum survives, $n_k(H/n_k)=H$. The proof separates the cases $i=k$ and $i\ne k$ with `split_ifs`, then collapses the sum.

```lean
variable [DecidableEq ι]

/-- For positive stoichiometries and negative formation enthalpy, every elemental limit is an
allowed set of chemical potentials. -/
theorem elementalLimit_mem (hn : ∀ i, 0 < n i) (hH : H < 0) (k : ι) :
    elementalLimit n H k ∈ allowedRegion n H := by
  constructor
  · intro i
    change (if i = k then H / n k else 0) ≤ 0
    split_ifs
    · exact (div_neg_of_neg_of_pos hH (hn k)).le
    · exact le_rfl
  · have hk := (hn k).ne'
    simp only [elementalLimit, mul_ite, mul_zero, Finset.sum_ite_eq', Finset.mem_univ, if_true]
    field_simp
```

If $H$ were positive, with positive $n_i$, no potentials would be allowed at all, since a sum of nonpositive terms cannot equal a positive number. The limits would still exist as points, so for a compound with at least one element the region and the hull would differ. Physically, when entropy is neglected, such a compound is at best metastable against decomposition into its elements.

## Positive stoichiometries

The condition $n_i>0$ for every $i$ says that each listed element really occurs in the compound. It was already used for signs; it also permits division by $n_i$. In a combination $\sum_k w_k e^{(k)}$ with real weights $w_k$, only the $i$-th limit contributes to coordinate $i$, so

$$\sum_k w_k e^{(k)}=m
\iff w_i\frac{H}{n_i}=m_i \text{ for all } i
\iff w_i=\frac{n_i m_i}{H}=\lambda_i \text{ for all } i .$$

The weights therefore exist and are unique. In the proof, `coord` is the statement about coordinate $i$, and `field_simp` performs the division in each direction. Here $H\ne0$ suffices.

```lean
/-- For positive stoichiometries and nonzero formation enthalpy, a combination of the elemental
limits equals `m` exactly when its weights are the limit fractions of `m`. -/
theorem combination_eq_iff (hn : ∀ i, 0 < n i) (hH : H ≠ 0) (w m : ι → ℝ) :
    ∑ k, w k • elementalLimit n H k = m ↔ w = limitFraction n H m := by
  -- only the `i`-th limit contributes to the `i`-th coordinate
  have coord : ∀ (v : ι → ℝ) (i : ι),
      (∑ k, v k • elementalLimit n H k) i = v i * (H / n i) := by
    intro v i
    simp only [Finset.sum_apply, Pi.smul_apply, smul_eq_mul, elementalLimit, mul_ite, mul_zero,
      Finset.sum_ite_eq, Finset.mem_univ, if_true]
  constructor
  · intro h
    funext i
    have hi := congrFun h i
    rw [coord] at hi
    have hni := (hn i).ne'
    unfold limitFraction
    rw [← hi]
    field_simp
  · rintro rfl
    funext i
    have hni := (hn i).ne'
    rw [coord]
    unfold limitFraction
    field_simp
```

The equality of sets now follows. For an allowed $m$, the weights $\lambda_i$ are nonnegative, sum to one and reproduce $m$, so $m$ lies in the hull. Conversely, the region is convex and contains every limit, so it contains their hull.

In the Lean statement, `Set.range (elementalLimit n H)` is the set of all elemental limits and `convexHull ℝ` is its convex hull. `Set.Subset.antisymm` splits the equality into the two inclusions. The first uses `sum_mem` for the convex combination; the second uses `convexHull_min`, by which the hull lies in any convex set containing the points.

```lean
/-- For positive stoichiometries and negative formation enthalpy, the allowed chemical potentials
are exactly the convex hull of the elemental limits. -/
theorem allowedRegion_eq_convexHull (hn : ∀ i, 0 < n i) (hH : H < 0) :
    allowedRegion n H = convexHull ℝ (Set.range (elementalLimit n H)) := by
  apply Set.Subset.antisymm
  · -- the limit fractions are the weights of the convex combination
    intro m hm
    obtain ⟨h0, h1⟩ := limitFraction_weights hn hH hm
    have h := (combination_eq_iff hn hH.ne (limitFraction n H m) m).2 rfl
    rw [← h]
    exact (convex_convexHull ℝ _).sum_mem (fun i _ => h0 i) h1
      (fun i _ => subset_convexHull ℝ _ (Set.mem_range_self i))
  · apply convexHull_min _ (convex_allowedRegion n H)
    rintro _ ⟨k, rfl⟩
    exact elementalLimit_mem hn hH k
```

For GaN the region is the segment between the two limits; for a ternary compound it is a triangle.

Positivity also bounds each potential from below. Separating element $i$ from the rest,

$$n_i m_i=H-\sum_{j\ne i}n_j m_j\ge H,
\qquad\text{so}\qquad m_i\ge H/n_i .$$

If equality holds, the remaining sum is zero. Its terms are all nonpositive, so each $n_j m_j$ vanishes, and $n_j>0$ gives $m_j=0$ for $j\ne i$: thus $m=e^{(i)}$. Conversely, $e^{(i)}$ attains the bound by definition. An element is as poor as it can be only when all the others are at their standard states.

The proof splits the sum with `Finset.add_sum_erase` and obtains the vanishing terms from `Finset.sum_eq_zero_iff_of_nonpos`. No sign of $H$ is assumed, because membership of `m` in the region is enough.

```lean
/-- For positive stoichiometries, an allowed chemical potential of element `i` is at least
`H / n i`, and it takes this value only at the `i`-th elemental limit. -/
theorem lower_bound (hn : ∀ i, 0 < n i) (hm : m ∈ allowedRegion n H) (i : ι) :
    H / n i ≤ m i ∧ (m i = H / n i ↔ m = elementalLimit n H i) := by
  have hneg : ∀ j ∈ Finset.univ.erase i, n j * m j ≤ 0 := fun j _ => by
    nlinarith [mul_nonneg (hn j).le (neg_nonneg.mpr (hm.1 j))]
  -- split off element `i` from the equilibrium condition
  have hs : n i * m i + ∑ j ∈ Finset.univ.erase i, n j * m j = H :=
    (Finset.add_sum_erase Finset.univ (fun j => n j * m j) (Finset.mem_univ i)).trans hm.2
  have hrest := Finset.sum_nonpos hneg
  refine ⟨?_, ?_, ?_⟩
  · rw [div_le_iff₀ (hn i)]
    linarith
  · intro h
    have hi : n i * m i = H := by
      rw [h]
      exact mul_div_cancel₀ H (hn i).ne'
    have hz : ∑ j ∈ Finset.univ.erase i, n j * m j = 0 := by linarith
    funext j
    by_cases hj : j = i
    · simp only [elementalLimit, hj, if_true, h]
    · have h0 := (Finset.sum_eq_zero_iff_of_nonpos hneg).1 hz j
        (Finset.mem_erase.mpr ⟨hj, Finset.mem_univ j⟩)
      simp only [elementalLimit, hj, if_false]
      exact (mul_eq_zero.mp h0).resolve_left (hn j).ne'
  · intro h
    rw [h]
    simp only [elementalLimit, if_true]
```

What goes wrong with $n_i=0$? Add to the list a dopant that is not part of the host. Its potential drops out of the equilibrium condition and may fall without limit, so the region is unbounded and cannot be the hull of finitely many points. A dopant held at a fixed chemical potential can instead be accounted for in $E_0$.

## A defect energy linear in the potentials

Linearity means that the defect exchanges a fixed number of atoms with each reservoir and that $E_0$ stays constant as the growth conditions change. By hand, the energy at a limit is $E(e^{(k)})=E_0-d_kH/n_k$. Since $\lambda_kH/n_k=m_k$,

$$\sum_k\lambda_k E(e^{(k)})
=E_0\sum_k\lambda_k-\sum_k d_k\lambda_k\frac{H}{n_k}
=E_0-\sum_k d_k m_k=E(m).$$

The energy at any allowed $m$ is thus the average of the energies at the limits, with the same weights that express $m$ itself. In the proof, `hd` evaluates the energy at a limit, `hk` rewrites one weighted term, and the final lines sum the terms using $\sum_k\lambda_k=1$.

```lean
/-- For positive stoichiometries and negative formation enthalpy, the defect energy at allowed
chemical potentials is the average of its values at the elemental limits, weighted by the limit
fractions. -/
theorem defectEnergy_interpolation (hn : ∀ i, 0 < n i) (hH : H < 0)
    (hm : m ∈ allowedRegion n H) (E₀ : ℝ) (d : ι → ℝ) :
    defectEnergy E₀ d m
      = ∑ k, limitFraction n H m k * defectEnergy E₀ d (elementalLimit n H k) := by
  have hd : ∀ k, defectEnergy E₀ d (elementalLimit n H k) = E₀ - d k * (H / n k) := by
    intro k
    simp only [defectEnergy, elementalLimit, mul_ite, mul_zero, Finset.sum_ite_eq',
      Finset.mem_univ, if_true]
  have hk : ∀ k, limitFraction n H m k * (E₀ - d k * (H / n k))
      = limitFraction n H m k * E₀ - d k * m k := by
    intro k
    have hnk := (hn k).ne'
    have hH0 := hH.ne
    have e : limitFraction n H m k * (H / n k) = m k := by
      unfold limitFraction
      field_simp
    linear_combination (-d k) * e
  simp only [hd, hk]
  rw [Finset.sum_sub_distrib, ← Finset.sum_mul, (limitFraction_weights hn hH hm).2, one_mul]
  rfl
```

Linearity is built into `defectEnergy`. If the Fermi level were instead found from charge neutrality at each $m$, the $E_0$ of a charged defect would generally vary with $m$, the averaging formula would generally fail, and a minimum inside the region would become possible.

## At least one element

Every real compound meets this condition, and only the last theorem assumes it, as `[Nonempty ι]`. Choose $k$ so that $E(e^{(k)})$ is the smallest of the finitely many limit energies. For every allowed $m$,

$$E(m)=\sum_j\lambda_jE(e^{(j)})\ge\sum_j\lambda_jE(e^{(k)})=E(e^{(k)}).$$

By `elementalLimit_mem` the limit $e^{(k)}$ is itself allowed, so this lower bound is a minimum. In the proof, `Finite.exists_min` supplies $k$, `rw` replaces $E(m)$ by the weighted average, and the `calc` block is the rest of the chain read from right to left. The inequality is taken term by term, using $\lambda_j\ge0$. The same $k$ serves for all allowed $m$, though it depends on the defect and several limits may tie.

```lean
/-- For at least one element, positive stoichiometries and negative formation enthalpy, some
elemental limit has a defect energy no higher than that at any allowed chemical potentials. -/
theorem exists_minimising_limit [Nonempty ι] (hn : ∀ i, 0 < n i) (hH : H < 0)
    (E₀ : ℝ) (d : ι → ℝ) :
    ∃ k, ∀ m ∈ allowedRegion n H,
      defectEnergy E₀ d (elementalLimit n H k) ≤ defectEnergy E₀ d m := by
  obtain ⟨k, hk⟩ := Finite.exists_min (fun k => defectEnergy E₀ d (elementalLimit n H k))
  refine ⟨k, fun m hm => ?_⟩
  obtain ⟨h0, h1⟩ := limitFraction_weights hn hH hm
  -- an average is at least the smallest averaged value
  rw [defectEnergy_interpolation hn hH hm E₀ d]
  calc defectEnergy E₀ d (elementalLimit n H k)
      = ∑ j, limitFraction n H m j * defectEnergy E₀ d (elementalLimit n H k) := by
        rw [← Finset.sum_mul, h1, one_mul]
    _ ≤ ∑ j, limitFraction n H m j * defectEnergy E₀ d (elementalLimit n H j) :=
        Finset.sum_le_sum fun j _ => mul_le_mul_of_nonneg_left (hk j) (h0 j)

end

end ChemicalPotentialSimplex
```

With no elements there would be no limit to choose, so the existence claim would fail. The equality of region and hull would survive, with both sets empty: an empty sum is zero and cannot equal a negative $H$.

For the nitrogen vacancy in GaN, $d_{\mathrm N}=-1$ and $d_{\mathrm{Ga}}=0$. The energy is $E_0+H$ at the nitrogen limit and $E_0$ at the gallium limit, so it is lowest under nitrogen-poor, gallium-rich conditions, and no intermediate condition gives less. In supercell studies of defects, evaluating the elemental limits is therefore enough to find the lowest formation energy, provided that only the pure elements compete and the Fermi level is held fixed.

```lean
#print axioms ChemicalPotentialSimplex.allowedRegion_eq_convexHull
#print axioms ChemicalPotentialSimplex.lower_bound
#print axioms ChemicalPotentialSimplex.exists_minimising_limit
```

```
'ChemicalPotentialSimplex.allowedRegion_eq_convexHull' depends on axioms: [propext, Classical.choice, Quot.sound]
'ChemicalPotentialSimplex.lower_bound' depends on axioms: [propext, Classical.choice, Quot.sound]
'ChemicalPotentialSimplex.exists_minimising_limit' depends on axioms: [propext, Classical.choice, Quot.sound]
```
